import Mathlib

/-!
# Oxygen-pressure dependence of GeO₂ growth by neutral vacancies

A flat GeO₂ film grows between germanium and oxygen gas by diffusion of dilute neutral oxygen vacancies. The premises are an ideal gas, local equilibrium at both boundaries, uniform flux, no GeO loss, constant temperature, and constant pressure p_O2 above p_eq, the Ge/GeO₂/O₂ coexistence pressure.

Here z is the distance from the Ge interface, sx the film thickness, sD the constant vacancy diffusivity, sA and sB the vacancy concentrations at the Ge interface and the gas surface respectively, and w = (p_O2/p_eq)^(1/2).

Mass action gives sB = sA/w, leading to the correct growth law sx² = Ω·sD·sA·(1 − 1/w)·t, where Ω is the volume per GeO₂ formula unit and t the time since zero thickness. Wrongly taking sB = sA·w and dropping the sign of the flux gives the false law sx² = Ω·sD·sA·(w − 1)·t. Neither law is derived in this file.
-/

open Real

namespace OxygenPressureDependenceOfGeoGrowth

/-- For the linear concentration profile sA + (sB − sA)·z/sx, the Fick flux of vacancies (−sD times the derivative with respect to z, positive toward the gas) equals sD·(sA − sB)/sx. -/
theorem vacancy_flux_of_linear_profile (sD sA sB sx z : ℝ) (hsD : 0 < sD) (hsA : 0 < sA) (hsB : 0 < sB) (hsx : 0 < sx)
    (hz : 0 < z) :
    (-sD) * deriv (fun z ↦ sA + (sB - sA) * z / sx) z = sD * (sA - sB) / sx := by
  have hder : HasDerivAt (fun z ↦ sA + (sB - sA) * z / sx) _ z :=
    (((hasDerivAt_id' _).const_mul (sB - sA)).div_const sx).const_add sA
  rw [hder.deriv]
  ring

/-- For positive w ≠ 1, the false law's pressure factor w − 1 divided by the correct law's factor 1 − 1/w equals w. This quotient is the ratio of the squared thicknesses given by the two laws. -/
theorem false_to_correct_pressure_factor_ratio (w : ℝ) (hw : 0 < w) (hne : 1 - 1 / w ≠ 0) :
    (w - 1) / (1 - 1 / w) = w := by
  grind

/-- For positive w ≠ 1, replacing w by 2w (four times the oxygen pressure) multiplies the pressure factor w − 1 of the false law for the squared thickness by 2 + 1/(w − 1). -/
theorem false_law_ratio_at_quadrupled_pressure (w : ℝ) (hw : 0 < w) (hne : w - 1 ≠ 0) :
    (2 * w - 1) / (w - 1) = 2 + 1 / (w - 1) := by
  field_simp
  ring

/-- For positive w ≠ 1, replacing w by 2w (four times the oxygen pressure) multiplies the pressure factor 1 − 1/w of the correct law for the squared thickness by 1 + 1/(2(w − 1)). -/
theorem correct_law_ratio_at_quadrupled_pressure (w : ℝ) (hw : 0 < w) (hne : 1 - 1 / w ≠ 0) (hne1 : 2 * (w - 1) ≠ 0) :
    (1 - 1 / (2 * w)) / (1 - 1 / w) = 1 + 1 / (2 * (w - 1)) := by
  grind

end OxygenPressureDependenceOfGeoGrowth
